import Mathlib

/-!
# Occupation of a single interacting level in equilibrium and between biased leads

A spin-degenerate orbital with energy v and repulsion U is in grand-canonical equilibrium at inverse temperature β and chemical potential μ. With z = exp(−β(v−μ)) and a = exp(−βU), its partition function is Z = 1+2z+az². The occupation is n = z·d(ln Z)/dz, and x = n−1. The noninteracting Kohn–Sham level of energy vₛ has zs = exp(−β(vₛ−μ)).

Between two biased leads, tunnelling follows golden-rule rate equations with total rate constant γ. Here f1 and f2 are the leads' Fermi functions, averaged with weights proportional to their rate constants, at energies v and v+U respectively. The probabilities of zero, one and two electrons are p0, p1 and p2; nocc is the mean occupation. The premises are d(p0)/dt = γ[−2·f1·p0 + (1−f1)·p1] and d(p2)/dt = γ[f2·p1 − 2(1−f2)·p2]. They give the steady occupation 2·f1/(1+f1−f2).
-/

open Real

namespace OccupationOfASingleInteractingLevel

/-- For positive a and z, the departure from half filling, z·d(ln Z)/dz − 1 with Z = 1 + 2z + az², equals (az² − 1)/Z. -/
theorem departure_from_half_filling_from_partition_function (a z : ℝ) (ha : 0 < a) (hz : 0 < z) :
    z * deriv (fun z ↦ log (1 + 2 * z + a * z ^ 2)) z - 1 = (a * z ^ 2 - 1) / (1 + 2 * z + a * z ^ 2) := by
  have hder : HasDerivAt (fun z ↦ log (1 + 2 * z + a * z ^ 2)) _ z :=
    ((((hasDerivAt_id' _).const_mul 2).const_add 1).fun_add (((hasDerivAt_id' _).fun_pow 2).const_mul a)).log (by positivity)
  rw [hder.deriv]
  field_simp
  ring

/-- If zs = (1 + x)/(1 − x) with x = n − 1, the occupation 2·zs/(1 + zs) of the noninteracting Kohn–Sham level equals n. -/
theorem kohn_sham_weight_reproduces_occupation (n x zs : ℝ) (hn : 0 < n) (hne : 1 - x ≠ 0) (hne1 : 1 + zs ≠ 0) (ex : x = n - 1)
    (ezs : zs = (1 + x) / (1 - x)) :
    2 * zs / (1 + zs) = n := by
  subst ezs ex
  field_simp
  ring

/-- For normalised probabilities and nocc = p1 + 2·p2, the rate expression for p2 minus that for p0, both in units of γ, equals (2 − nocc)·f1 + nocc·f2 − nocc. It depends on the probabilities only through the mean occupation. -/
theorem rate_difference_closes_in_occupation (f1 f2 p0 p2 p1 nocc : ℝ) (hf1 : 0 < f1) (hf2 : 0 < f2) (hp0 : 0 < p0) (hp2 : 0 < p2)
    (ep1 : p1 = 1 - p0 - p2) (enocc : nocc = p1 + 2 * p2) :
    f2 * p1 - 2 * (1 - f2) * p2 - ((-2) * f1 * p0 + (1 - f1) * p1) = (2 - nocc) * f1 + nocc * f2 - nocc := by
  subst enocc ep1
  ring

/-- The expression 2·f1/(1 + f1), which is the steady occupation of the interacting level at f2 = 0, equals 1 minus (1 − f1)/(1 + f1). -/
theorem steady_occupation_deficit_without_double_occupancy (f1 : ℝ) (hf1 : 0 < f1) :
    2 * f1 / (1 + f1) = 1 - (1 - f1) / (1 + f1) := by
  field_simp
  ring

end OccupationOfASingleInteractingLevel
